import Mathlib

/-!
# Back gap and force density of a gap-closing inchworm array

In a periodic gap-closing array, rigid moving and fixed fingers of equal width w alternate, with a voltage V held between them. A moving finger has a front gap g and a back gap r·g, so r is the ratio of back gap to front gap; x is its advance, which closes the front gap. Each gap is an empty parallel-plate capacitor of facing area A, without fringing field. With P = 1 + 2w/g, one period has length g(P + r). The net force at x = 0 per array length, in units of ε₀AV²/(2g³), is (1 − 1/r²)/(P + r). The condition for its maximum over r > 1 is r³ − 3r = 2P. The symbol rho stands for a second positive value of the gap ratio, with which r is compared.
-/

open Real

namespace BackGapAndForceDensityOf

/-- At the starting position x = 0, the derivative with respect to x of the capacitance per period, divided by ε₀A, is (1 − 1/r²)/g². -/
theorem capacitance_gradient_at_start (r g : ℝ) (hr : 0 < r) (hg : 0 < g) (hne : g - 0 ≠ 0) (hne1 : r * g + 0 ≠ 0) :
    deriv (fun x ↦ 1 / (g - x) + 1 / (r * g + x)) 0 = (1 - 1 / r ^ 2) / g ^ 2 := by
  have hder : HasDerivAt (fun x ↦ 1 / (g - x) + 1 / (r * g + x)) _ 0 :=
    ((hasDerivAt_const _ 1).fun_div ((hasDerivAt_id' _).const_sub g) (by positivity)).fun_add ((hasDerivAt_const _ 1).fun_div ((hasDerivAt_id' _).const_add (r * g)) (by positivity))
  rw [hder.deriv]
  ring

/-- The cubic r³ − 3r − 2, whose zeros satisfy the optimum condition in the limit of vanishing finger width, factorises as (r − 2)(r + 1)². -/
theorem thin_finger_cubic_factorization (r : ℝ) (hr : 0 < r) :
    r ^ 3 - 3 * r - 2 = (r - 2) * (r + 1) ^ 2 := by
  ring

/-- The ratio of backward to forward pull, 1/r², minus its tangent line at the gap ratio rho equals (r − rho)²(2r + rho)/(rho³r²). -/
theorem backward_pull_minus_tangent_factorization (r rho : ℝ) (hr : 0 < r) (hrho : 0 < rho) :
    1 / r ^ 2 + 2 * r / rho ^ 3 - 3 / rho ^ 2 = (r - rho) ^ 2 * (2 * r + rho) / (rho ^ 3 * r ^ 2) := by
  field_simp
  ring

/-- If the gap ratio satisfies r³ − 3r = 2P, the force per array length in units of ε₀AV²/(2g³) is 2/r³. -/
theorem force_density_under_optimum_condition (r : ℝ) (hr : 0 < r) (hne : (r ^ 3 - 3 * r) / 2 + r ≠ 0) :
    (1 - 1 / r ^ 2) / ((r ^ 3 - 3 * r) / 2 + r) = 2 / r ^ 3 := by
  grind

end BackGapAndForceDensityOf
